import Mathlib

/-!
# Thermal noise of a junction field-effect transistor channel

A uniformly doped n-type channel is depleted abruptly by a gate on one side. The gradual-channel approximation holds, the mobility is independent of field, and the only noise is thermal. The depleted fractions of the channel thickness at source and drain are s and d. With g the local conductance times length, g0 its value without depletion and Vp the pinch-off voltage, J1 and J2 are the integrals of g/g0 and (g/g0)² over the channel potential, divided by Vp. A1 and A2 are J1 and J2 with the factor d − s removed. gam is the drain current noise divided by its value at zero drain bias, and P is the expression for gam at the edge of saturation. y is s², the built-in potential minus the gate-source voltage, divided by Vp. x is the factor multiplying the original doping or thickness.
-/

open Real

namespace ThermalNoiseOfAJunctionField

/-- The noise ratio gam is unchanged when J1 and J2 are replaced by A1 and A2, from which the common factor d − s has been removed. -/
theorem noise_ratio_eq_reduced_ratio (s d A1 A2 J1 J2 gam : ℝ) (hs : 0 < s) (hd : 0 < d) (hne : (1 - s) * J1 ≠ 0)
    (hne1 : (1 - s) * A1 ≠ 0) (eA1 : A1 = d + s - 2 * (d ^ 2 + d * s + s ^ 2) / 3)
    (eA2 : A2 = d + s - 4 * (d ^ 2 + d * s + s ^ 2) / 3 + (d + s) * (d ^ 2 + s ^ 2) / 2)
    (eJ1 : J1 = d ^ 2 - s ^ 2 - 2 * (d ^ 3 - s ^ 3) / 3)
    (eJ2 : J2 = d ^ 2 - s ^ 2 - 4 * (d ^ 3 - s ^ 3) / 3 + (d ^ 4 - s ^ 4) / 2)
    (egam : gam = J2 / ((1 - s) * J1)) :
    A2 / ((1 - s) * A1) = gam := by
  subst egam eJ2 eJ1 eA2 eA1
  grind

/-- When the depleted fractions at drain and source are equal, A2/A1 equals 1 − s, the open fraction of the channel at the source. -/
theorem reduced_ratio_at_zero_drain_bias (s : ℝ) (hs : 0 < s) (hne : s + s - 2 * (s ^ 2 + s * s + s ^ 2) / 3 ≠ 0) :
    (s + s - 4 * (s ^ 2 + s * s + s ^ 2) / 3 + (s + s) * (s ^ 2 + s ^ 2) / 2) / (s + s - 2 * (s ^ 2 + s * s + s ^ 2) / 3) = 1 - s := by
  grind

/-- At the edge of saturation, d = 1, the noise ratio J2/((1 − s)J1) equals P = (1 + 3s)/(2(1 + 2s)). -/
theorem noise_ratio_at_saturation_edge (s P : ℝ) (hs : 0 < s) (hne : (1 - s) * (1 ^ 2 - s ^ 2 - 2 * (1 ^ 3 - s ^ 3) / 3) ≠ 0)
    (eP : P = (1 + 3 * s) / (2 * (1 + 2 * s))) :
    (1 ^ 2 - s ^ 2 - 4 * (1 ^ 3 - s ^ 3) / 3 + (1 ^ 4 - s ^ 4) / 2) / ((1 - s) * (1 ^ 2 - s ^ 2 - 2 * (1 ^ 3 - s ^ 3) / 3)) = P := by
  subst eP
  grind

/-- The saturated drain current, in units of g0·Vp divided by the channel length, is (1 − 3y + 2y^(3/2))/3. Minus its derivative with respect to y is 1 − √y, the open fraction of the channel at the source. -/
theorem neg_deriv_saturated_current_eq_open_fraction (y : ℝ) (hy : 0 < y) :
    -deriv (fun y ↦ (1 - 3 * y + 2 * (√y) ^ 3) / 3) y = 1 - √y := by
  have hder : HasDerivAt (fun y ↦ (1 - 3 * y + 2 * (√y) ^ 3) / 3) _ y :=
    ((((hasDerivAt_id' _).const_mul 3).const_sub 1).fun_add ((((hasDerivAt_id' _).sqrt (by positivity)).fun_pow 3).const_mul 2)).div_const 3
  rw [hder.deriv]
  field_simp
  ring

/-- With the doping multiplied by x at fixed mobility and built-in potential, the channel conductance at zero drain bias is proportional to x(1 − s/√x). Its relative rate of change with x at x = 1 is (2 − s)/(2(1 − s)). -/
theorem relative_sensitivity_of_conductance_to_doping (s : ℝ) (hs : 0 < s) (hne : 1 - s ≠ 0) (hne1 : 2 * (1 - s) ≠ 0) :
    deriv (fun x ↦ x * (1 - s / √x)) 1 / (1 - s) = (2 - s) / (2 * (1 - s)) := by
  have hder : HasDerivAt (fun x ↦ x * (1 - s / √x)) _ 1 :=
    (hasDerivAt_id' _).fun_mul (((hasDerivAt_const _ s).fun_div ((hasDerivAt_id' _).sqrt (by positivity)) (by positivity)).const_sub 1)
  rw [hder.deriv]
  field_simp
  ring

/-- With the channel thickness multiplied by x and all else fixed, the channel conductance at zero drain bias is proportional to x(1 − s/x). Its relative rate of change with x at x = 1 is 1/(1 − s). -/
theorem relative_sensitivity_of_conductance_to_thickness (s : ℝ) (hs : 0 < s) (hne : 1 - s ≠ 0) :
    deriv (fun x ↦ x * (1 - s / x)) 1 / (1 - s) = 1 / (1 - s) := by
  have hder : HasDerivAt (fun x ↦ x * (1 - s / x)) _ 1 :=
    (hasDerivAt_id' _).fun_mul (((hasDerivAt_const _ s).fun_div (hasDerivAt_id' _) (by positivity)).const_sub 1)
  rw [hder.deriv]
  ring

end ThermalNoiseOfAJunctionField
